import Mathlib

/-!
# Grain-boundary segregation and the apparent enthalpy of boundary diffusion

Solute atoms in a metal occupy a fraction xx of the sites in a grain and segregate to a grain boundary of constant width dd. Boundary and grain have equal site densities. Segregation follows the McLean isotherm with the factor KK = ss·exp(−hs·w/Rg), where w is the inverse temperature 1/T, Rg the gas constant, hs the segregation enthalpy (negative values favour the boundary at low temperature) and ss the constant prefactor. In the dilute limit, KK is also the ratio of boundary to grain concentration, the segregation factor. The boundary diffusivity is DD0·exp(−qq·w/Rg), with constant prefactor DD0 and activation enthalpy qq.
-/

open Real

namespace GrainBoundarySegregationAndTheApparent

/-- The boundary site fraction KK·xx/(1 − xx + KK·xx) satisfies the McLean isotherm: its ratio of occupied to empty sites is KK times that of the grain. -/
theorem boundary_site_fraction_satisfies_mclean_isotherm (xx KK : ℝ) (hxx : 0 < xx) (hKK : 0 < KK) (hne : 1 - KK * xx / (1 - xx + KK * xx) ≠ 0)
    (hne1 : 1 - xx + KK * xx ≠ 0) (hne2 : 1 - xx ≠ 0) :
    KK * xx / (1 - xx + KK * xx) / (1 - KK * xx / (1 - xx + KK * xx)) = KK * xx / (1 - xx) := by
  grind

/-- For the product of dilute-limit segregation factor, boundary width and boundary diffusivity, −Rg times the derivative of the logarithm with respect to inverse temperature equals qq + hs. This apparent enthalpy is thus the sum of the activation enthalpy of boundary diffusion and the segregation enthalpy. -/
theorem apparent_enthalpy_eq_diffusion_add_segregation (w Rg qq ss dd DD0 hs : ℝ) (hw : 0 < w) (hRg : 0 < Rg) (hqq : 0 < qq) (hss : 0 < ss)
    (hdd : 0 < dd) (hDD0 : 0 < DD0) :
    (-Rg) * deriv (fun w ↦ log (ss * exp ((-hs) * w / Rg) * dd * DD0 * exp ((-qq) * w / Rg))) w = qq + hs := by
  have hder : HasDerivAt (fun w ↦ log (ss * exp ((-hs) * w / Rg) * dd * DD0 * exp ((-qq) * w / Rg))) _ w :=
    (((((((hasDerivAt_id' _).const_mul (-hs)).div_const Rg).exp.const_mul ss).mul_const dd).mul_const DD0).fun_mul (((hasDerivAt_id' _).const_mul (-qq)).div_const Rg).exp).log (by positivity)
  rw [hder.deriv]
  field_simp
  ring

end GrainBoundarySegregationAndTheApparent
